import Mathlib

/-!
# Recovering the two j-dependent pseudopotentials from an averaged part and a spin-orbit part

An electron in a spherical potential has orbital angular momentum quantum number l ≥ 1 and total angular momentum j = l + 1/2 or j = l − 1/2. Each channel has its own pseudopotential for the radial Schrödinger equation. Vp is the value of the pseudopotential for j = l + 1/2 at a given radius, and Vm is the value for j = l − 1/2 at the same radius. The two are combined in the operator

((l + 1)·Vp + l·Vm)/(2l + 1) + [2(Vp − Vm)/(2l + 1)] L·S,

where L·S is the product of orbital and spin angular momentum in atomic units. Its eigenvalues are taken as given: l/2 for j = l + 1/2 and −(l + 1)/2 for j = l − 1/2. The theorems are algebraic identities, stated for positive real numbers l, Vp and Vm.
-/

open Real

namespace RecoveringTheTwoJDependentPseudopotentials

/-- For positive l, Vp and Vm, the weighted average ((l + 1)·Vp + l·Vm)/(2l + 1) plus the spin-orbit coefficient 2(Vp − Vm)/(2l + 1) times l/2, the eigenvalue of L·S for j = l + 1/2, equals Vp. -/
theorem average_plus_spin_orbit_eq_potential_for_j_l_plus_half (l Vp Vm : ℝ) (hl : 0 < l) (hVp : 0 < Vp) (hVm : 0 < Vm) :
    ((l + 1) * Vp + l * Vm) / (2 * l + 1) + 2 * (Vp - Vm) / (2 * l + 1) * l / 2 = Vp := by
  field_simp
  ring

/-- For positive l, Vp and Vm, the weighted average ((l + 1)·Vp + l·Vm)/(2l + 1) plus the spin-orbit coefficient 2(Vp − Vm)/(2l + 1) times −(l + 1)/2, the eigenvalue of L·S for j = l − 1/2, equals Vm. -/
theorem average_plus_spin_orbit_eq_potential_for_j_l_minus_half (l Vp Vm : ℝ) (hl : 0 < l) (hVp : 0 < Vp) (hVm : 0 < Vm) :
    ((l + 1) * Vp + l * Vm) / (2 * l + 1) - 2 * (Vp - Vm) / (2 * l + 1) * (l + 1) / 2 = Vm := by
  field_simp
  ring

end RecoveringTheTwoJDependentPseudopotentials
